import Mathlib

/-!
# Two-magnon linewidth of a thin cubic film

A thin cubic (001) film is magnetised in plane. Weak fluctuations of its cubic anisotropy field scatter the uniform precession into spin waves of equal frequency, at the golden-rule rate. Frequencies and rates are divided by γμ₀. G1 and G2, or Hx and Hx + Mx, are the in-plane and out-of-plane stiffness fields of the uniform mode. kk is the wavenumber, qd half the saturation magnetisation times the thickness, and ds·kk² the exchange field. ps is the angle between wavevector and magnetisation axis, in the linewidth theorems its limit for degenerate waves. ss is the zero-wavevector Fourier transform of the anisotropy-field correlation function; Sve (⟨100⟩) and Svh (⟨110⟩) are those of the coupling. Cx is 1/(2 × resonance frequency), ax the first-order exchange coefficient of kk² in the squared frequency, slope the derivative of the resonance frequency with respect to Hx at fixed Mx.
-/

open Real

namespace TwoMagnonLinewidthOfAThin

/-- At zero wavenumber, the derivative of the squared spin-wave frequency (the product of the two stiffness fields) with respect to wavenumber is −qd·(G1 − G2·sin² ps). -/
theorem deriv_sq_spin_wave_frequency_at_zero_wavenumber (G1 G2 qd ds ps : ℝ) (hG1 : 0 < G1) (hG2 : 0 < G2) (hqd : 0 < qd) (hds : 0 < ds)
    (hps : 0 < ps) :
    deriv (fun kk ↦ (G1 + qd * kk * (sin ps) ^ 2 + ds * kk ^ 2) * (G2 - qd * kk + ds * kk ^ 2)) 0 = (-qd) * (G1 - G2 * (sin ps) ^ 2) := by
  have hder : HasDerivAt (fun kk ↦ (G1 + qd * kk * (sin ps) ^ 2 + ds * kk ^ 2) * (G2 - qd * kk + ds * kk ^ 2)) _ 0 :=
    (((((hasDerivAt_id' _).const_mul qd).mul_const ((sin ps) ^ 2)).const_add G1).fun_add (((hasDerivAt_id' _).fun_pow 2).const_mul ds)).fun_mul ((((hasDerivAt_id' _).const_mul qd).const_sub G2).fun_add (((hasDerivAt_id' _).fun_pow 2).const_mul ds))
  rw [hder.deriv]
  ring

/-- For magnetisation along ⟨100⟩, the decay rate divided by the field slope of the resonance frequency gives the field linewidth 2·ss·ps/(π·ds). At given ps, it does not depend on the stiffness fields. -/
theorem linewidth_100_eq (ds ps Hx Mx ss Cx Sve ax slope : ℝ) (hds : 0 < ds) (hps : 0 < ps) (hHx : 0 < Hx)
    (hMx : 0 < Mx) (hss : 0 < ss) (hne : slope ≠ 0) (eCx : Cx = 1 / (2 * √(Hx * (Hx + Mx))))
    (eSve : Sve = ss * (2 * Hx + Mx) ^ 2 / (4 * Hx * (Hx + Mx)))
    (eax : ax = ds * (2 * Hx + Mx)) (eslope : slope = deriv (fun Hx ↦ √(Hx * (Hx + Mx))) Hx) :
    4 * ps * Sve / (2 * π * Cx * ax) / slope = 2 * ss * ps / (π * ds) := by
  subst eslope eax eSve eCx
  have hder : HasDerivAt (fun Hx ↦ √(Hx * (Hx + Mx))) _ Hx :=
    ((hasDerivAt_id' _).fun_mul ((hasDerivAt_id' _).add_const Mx)).sqrt (by positivity)
  rw [hder.deriv]
  field_simp
  rw [Real.sq_sqrt (by positivity)]
  ring

/-- For magnetisation along ⟨110⟩, the same quotient gives the field linewidth 2·ss·ps/(π·ds) times the squared ratio of Hx/2 + Mx to 2·Hx + Mx. -/
theorem linewidth_110_eq (ds ps Hx Mx ss Cx Svh ax slope : ℝ) (hds : 0 < ds) (hps : 0 < ps) (hHx : 0 < Hx)
    (hMx : 0 < Mx) (hss : 0 < ss) (hne : slope ≠ 0) (eCx : Cx = 1 / (2 * √(Hx * (Hx + Mx))))
    (eSvh : Svh = ss * (Hx + Mx - Hx / 2) ^ 2 / (4 * Hx * (Hx + Mx)))
    (eax : ax = ds * (2 * Hx + Mx)) (eslope : slope = deriv (fun Hx ↦ √(Hx * (Hx + Mx))) Hx) :
    4 * ps * Svh / (2 * π * Cx * ax) / slope = 2 * ss * ps / (π * ds) * ((Hx / 2 + Mx) / (2 * Hx + Mx)) ^ 2 := by
  subst eslope eax eSvh eCx
  have hder : HasDerivAt (fun Hx ↦ √(Hx * (Hx + Mx))) _ Hx :=
    ((hasDerivAt_id' _).fun_mul ((hasDerivAt_id' _).add_const Mx)).sqrt (by positivity)
  rw [hder.deriv]
  field_simp
  rw [Real.sq_sqrt (by positivity)]
  ring

end TwoMagnonLinewidthOfAThin
